import Mathlib

/-!
# Variance inflation from EWMA control of a white-noise process

A process under run-to-run control gives the reading aa + bb·uu + en, with constant intercept aa, process gain bb, recipe setting uu and zero-mean white noise en of standard deviation sig. A controller with model gain bm and target Tg updates its intercept estimate from Tg − bm·uu to ahat by an exponentially weighted moving average (EWMA) with weight Lw. The next run's setting is unext = (Tg − ahat)/bm. The setting error aa + bb·uu − Tg starts at the offset dd. The effective gain is k = Lw·bb/bm.

For 0 < k < 2, these steady values are taken as given: the setting error has variance V = k²·sig²/(1−(1−k)²) = k·sig²/(2−k); the readings have variance sig²+V and lag-one covariance V−k·(sig²+V). The symbol et is the permitted fractional excess of the reading variance over its uncontrolled value sig².
-/

open Real

namespace VarianceInflationFromEwmaControlOf

/-- One EWMA step changes the setting by −Lw/bm times the deviation of the reading from the target. This is stated for positive parameters, setting and noise value. -/
theorem setting_change_proportional_to_output_error (aa bb bm Lw Tg uu en ahat unext : ℝ) (haa : 0 < aa) (hbb : 0 < bb) (hbm : 0 < bm)
    (hLw : 0 < Lw) (hTg : 0 < Tg) (huu : 0 < uu) (hen : 0 < en)
    (eahat : ahat = Lw * (aa + bb * uu + en - bm * uu) + (1 - Lw) * (Tg - bm * uu))
    (eunext : unext = (Tg - ahat) / bm) :
    unext = uu - Lw / bm * (aa + bb * uu + en - Tg) := by
  subst eunext eahat
  field_simp
  ring

/-- The next setting error is (1 − k) times the current one minus k times the noise en, where k = Lw·bb/bm. This is stated for positive parameters, setting and noise value. -/
theorem setting_error_recursion (aa bb bm Lw Tg uu en ahat unext : ℝ) (haa : 0 < aa) (hbb : 0 < bb) (hbm : 0 < bm)
    (hLw : 0 < Lw) (hTg : 0 < Tg) (huu : 0 < uu) (hen : 0 < en)
    (eahat : ahat = Lw * (aa + bb * uu + en - bm * uu) + (1 - Lw) * (Tg - bm * uu))
    (eunext : unext = (Tg - ahat) / bm) :
    aa + bb * unext - Tg = (1 - Lw * bb / bm) * (aa + bb * uu - Tg) - Lw * bb / bm * en := by
  subst eunext eahat
  field_simp
  ring

/-- The noise variance sig² and the steady setting-error variance k²·sig²/(1 − (1 − k)²) add up to 2·sig²/(2 − k). -/
theorem steady_reading_variance_closed_form (k sig : ℝ) (hk : 0 < k) (hsig : 0 < sig) (hne : 1 - (1 - k) ^ 2 ≠ 0) (hne1 : 2 - k ≠ 0) :
    sig ^ 2 + k ^ 2 * sig ^ 2 / (1 - (1 - k) ^ 2) = 2 * sig ^ 2 / (2 - k) := by
  field_simp
  ring

/-- For positive k ≠ 2, the variance inflation factor 2/(2 − k) has derivative 2/(2 − k)² with respect to the effective gain k. -/
theorem inflation_factor_derivative (k : ℝ) (hk : 0 < k) (hne : 2 - k ≠ 0) (hne1 : (2 - k) ^ 2 ≠ 0) :
    deriv (fun k ↦ 2 / (2 - k)) k = 2 / (2 - k) ^ 2 := by
  have hder : HasDerivAt (fun k ↦ 2 / (2 - k)) _ k :=
    (hasDerivAt_const _ 2).fun_div ((hasDerivAt_id' _).const_sub 2) hne
  rw [hder.deriv]
  ring

/-- At the effective gain k = 2·et/(1 + et), the inflation factor 2/(2 − k) equals the permitted value 1 + et. -/
theorem inflation_factor_at_budget_gain (et : ℝ) (het : 0 < et) (hne : 2 - 2 * et / (1 + et) ≠ 0) :
    2 / (2 - 2 * et / (1 + et)) = 1 + et := by
  field_simp
  ring

/-- The steady lag-one covariance of the readings, divided by their steady variance 2·sig²/(2 − k), equals −k/2. -/
theorem lag_one_autocorrelation_eq_neg_half_gain (k sig : ℝ) (hk : 0 < k) (hsig : 0 < sig) (hne : 2 * sig ^ 2 / (2 - k) ≠ 0)
    (hne1 : 2 - k ≠ 0) :
    (k * sig ^ 2 / (2 - k) - k * 2 * sig ^ 2 / (2 - k)) / (2 * sig ^ 2 / (2 - k)) = (-k) / 2 := by
  field_simp
  ring

/-- Multiplying the steady reading variance 2·sig²/(2 − k) by 1 − k/2, which is one plus the lag-one autocorrelation, gives the uncontrolled variance sig². -/
theorem uncontrolled_variance_from_autocorrelation (k sig : ℝ) (hk : 0 < k) (hsig : 0 < sig) (hne : 2 - k ≠ 0) :
    (1 - k / 2) * 2 * sig ^ 2 / (2 - k) = sig ^ 2 := by
  field_simp

/-- For a positive initial offset dd, the steady setting-error variance k·sig²/(2 − k) equals dd² at the effective gain k = 2·dd²/(dd² + sig²). -/
theorem setting_error_variance_eq_squared_offset_at_break_even_gain (sig dd : ℝ) (hsig : 0 < sig) (hdd : 0 < dd)
    (hne : 2 - 2 * dd ^ 2 / (dd ^ 2 + sig ^ 2) ≠ 0) :
    2 * dd ^ 2 / (dd ^ 2 + sig ^ 2) * sig ^ 2 / (2 - 2 * dd ^ 2 / (dd ^ 2 + sig ^ 2)) = dd ^ 2 := by
  field_simp
  ring

end VarianceInflationFromEwmaControlOf
